import Mathlib

/-!
# Sensitivity of the superfluid fraction to two stiffness readings

Interlayer excitons are modelled as identical bosons in a two-dimensional periodic box, with thermal states described as a gas of independent sound quanta. The superfluid stiffness, obtained from winding numbers as J = k_B T⟨W²⟩/2, is then linear in T³: J(T) = J₀ − b(k_B T)³, with b a constant.

In the theorems, u is the stiffness J(T₁) and v is the stiffness J(T₂) at two temperatures T₁ < T₂, and r0 = T₁³/(T₂³ − T₁³). All three are positive. The line through the two readings has the intercept J₀ = (1 + r0)·u − r0·v, assumed nonzero. The superfluid fraction at T₂ is f₂ = v/J₀. The theorems compute the partial derivatives of this expression with respect to u and v at fixed r0. These are the coefficients that carry the errors of the two readings into f₂ to first order.
-/

open Real

namespace SensitivityOfTheSuperfluidFractionTo

/-- At fixed v and r0, the derivative of the superfluid fraction f₂ = v/J₀ with respect to the stiffness u at the lower temperature is −(1 + r0)·v/J₀², where J₀ = (1 + r0)·u − r0·v. -/
theorem superfluid_fraction_deriv_colder_stiffness (u v r0 : ℝ) (hu : 0 < u) (hv : 0 < v) (hr0 : 0 < r0) (hne : (1 + r0) * u - r0 * v ≠ 0)
    (hne1 : ((1 + r0) * u - r0 * v) ^ 2 ≠ 0) :
    deriv (fun u ↦ v / ((1 + r0) * u - r0 * v)) u = (-(1 + r0)) * v / ((1 + r0) * u - r0 * v) ^ 2 := by
  have hder : HasDerivAt (fun u ↦ v / ((1 + r0) * u - r0 * v)) _ u :=
    (hasDerivAt_const _ v).fun_div (((hasDerivAt_id' _).const_mul (1 + r0)).sub_const (r0 * v)) hne
  rw [hder.deriv]
  ring

/-- At fixed u and r0, the derivative of the superfluid fraction f₂ = v/J₀ with respect to the stiffness v at the higher temperature is (1 + r0·f₂)/J₀, where J₀ = (1 + r0)·u − r0·v. -/
theorem superfluid_fraction_deriv_warmer_stiffness (u v r0 : ℝ) (hu : 0 < u) (hv : 0 < v) (hr0 : 0 < r0) (hne : (1 + r0) * u - r0 * v ≠ 0) :
    deriv (fun v ↦ v / ((1 + r0) * u - r0 * v)) v = (1 + r0 * v / ((1 + r0) * u - r0 * v)) / ((1 + r0) * u - r0 * v) := by
  have hder : HasDerivAt (fun v ↦ v / ((1 + r0) * u - r0 * v)) _ v :=
    (hasDerivAt_id' _).fun_div (((hasDerivAt_id' _).const_mul r0).const_sub ((1 + r0) * u)) hne
  rw [hder.deriv]
  field_simp
  ring

end SensitivityOfTheSuperfluidFractionTo
